import Mathlib

/-!
# Counting operator strings for the two-particle density matrix of a matrix product state

An element of the two-particle reduced density matrix is the expectation value of a†(p₁)a†(p₂)a(q₂)a(q₁), with p₁ < p₂ and q₁ < q₂. For a matrix product state, each spin orbital is one lattice site. The four operators are sorted along the lattice, and the site of the third is called the centre. The sites on either side form a left and a right block, and elements with the same operator string in a block share that block's matrix.

The symbol m is the number of sites in a block: any block in the first theorem, the left block in the second. Each site offers one creator and one annihilator, so a block offers 2·m operators. The theorems are polynomial identities for real m that simplify the counting expressions; the counts themselves are taken as given.
-/

open Real

namespace CountingOperatorStringsForTheTwo

/-- The number of sorted strings of at most two distinct operators in a block of m sites, written as 1 empty string, 2m single operators and 2m(2m − 1)/2 pairs, equals 2m² + m + 1. -/
theorem count_of_block_strings_with_at_most_two_operators (m : ℝ) :
    1 + 2 * m + 2 * m * (2 * m - 1) / 2 = 2 * m ^ 2 + m + 1 := by
  ring

/-- For elements with two operators on the m sites to the left, one on the centre and one on a given site to the right, the count 2(m(m − 1)/2 + m²) equals 3m² − m. Here m(m − 1)/2 counts left pairs of the same kind, m² counts left pairs of a creator and an annihilator, and the factor 2 covers a creator or an annihilator on the centre. -/
theorem count_of_elements_with_two_left_one_centre_one_right (m : ℝ) :
    2 * (m * (m - 1) / 2 + m ^ 2) = 3 * m ^ 2 - m := by
  ring

end CountingOperatorStringsForTheTwo
